import Mathlib

/-!
# The Fujita free-volume law for solvent diffusion in a polymer film

Solvent diffuses in an isothermal polymer film with coefficient D = A·exp(−Bs/f). Here A is constant, f is the fractional free volume, and Bs is the free volume a jump requires divided by the volume per solvent molecule. Volumes add on mixing, so f = g0+bs·φ at solvent volume fraction φ; g0 and gs are f for dry polymer and pure solvent, and bs = gs−g0. The Fujita exponent is ln[D(φ)/D(0)] = Bs·bs·φ/(g0·f). Bq replaces Bs for a second, trace species; lam is a scale factor.

The variable p is φ. So is x, except where x and y are the solvent and polymer volumes mixed, or where x is u = φ/(1−φ), the solvent volume per polymer volume. The solvent's chemical potential is μ = μ°+k_BT(ln φ+1−φ). During drying, u diffuses along the dry-polymer thickness coordinate with coefficient K = (1−φ)⁴D.
-/

open Real

namespace TheFujitaFreeVolumeLawFor

/-- When a solvent volume x is mixed with a polymer volume y, the fraction of the total volume left after subtracting both occupied volumes is g0 + (gs − g0)·φ, with φ = x/(x + y). -/
theorem free_volume_fraction_linear_in_solvent_fraction (x y g0 gs : ℝ) (hx : 0 < x) (hy : 0 < y) (hg0 : 0 < g0) (hgs : 0 < gs) :
    (x + y - (1 - gs) * x - (1 - g0) * y) / (x + y) = g0 + (gs - g0) * x / (x + y) := by
  field_simp
  ring

/-- The derivative of the Fujita exponent with respect to the solvent fraction p is Bs·bs/f², with f = g0 + bs·p. -/
theorem fujita_exponent_slope (Bs g0 bs p : ℝ) (hBs : 0 < Bs) (hg0 : 0 < g0) (hbs : 0 < bs) (hp : 0 < p) :
    deriv (fun p ↦ Bs * bs * p / (g0 * (g0 + bs * p))) p = Bs * bs / (g0 + bs * p) ^ 2 := by
  have hder : HasDerivAt (fun p ↦ Bs * bs * p / (g0 * (g0 + bs * p))) _ p :=
    ((hasDerivAt_id' _).const_mul (Bs * bs)).fun_div ((((hasDerivAt_id' _).const_mul bs).const_add g0).const_mul g0) (by positivity)
  rw [hder.deriv]
  field_simp
  ring

/-- The Fujita exponent at solvent fraction p equals Λ·p/(φ_h + p), with Λ = Bs/g0 and φ_h = g0/bs. -/
theorem fujita_exponent_two_scale_form (Bs g0 bs p : ℝ) (hBs : 0 < Bs) (hg0 : 0 < g0) (hbs : 0 < bs) (hp : 0 < p) :
    Bs * bs * p / (g0 * (g0 + bs * p)) = Bs / g0 * p / (g0 / bs + p) := by
  field_simp

/-- At solvent fraction x, the exponent Λ·x/φ_h of the simple exponential law divided by the Fujita exponent is 1 + x/φ_h, where Λ = Bs/g0 and φ_h = g0/bs. -/
theorem linear_exponent_over_fujita_exponent (x Bs g0 bs : ℝ) (hx : 0 < x) (hBs : 0 < Bs) (hg0 : 0 < g0) (hbs : 0 < bs) :
    Bs / g0 * x / (g0 / bs) / (Bs * bs * x / (g0 * (g0 + bs * x))) = 1 + x / (g0 / bs) := by
  field_simp

/-- At solvent fraction x, the reciprocal of ln[D(x)/D(0)] = Bs/g0 − Bs/(g0 + bs·x) is a linear function of 1/x, with intercept g0/Bs and slope g0²/(Bs·bs). -/
theorem reciprocal_exponent_linear_in_reciprocal_fraction (x Bs g0 bs : ℝ) (hx : 0 < x) (hBs : 0 < Bs) (hg0 : 0 < g0) (hbs : 0 < bs)
    (hne : Bs / g0 - Bs / (g0 + bs * x) ≠ 0) :
    1 / (Bs / g0 - Bs / (g0 + bs * x)) = g0 / Bs + g0 ^ 2 / (Bs * bs * x) := by
  field_simp
  ring

/-- Multiplying Bs, g0 and bs by the same positive factor lam leaves the Fujita exponent unchanged. -/
theorem fujita_exponent_invariant_under_common_scaling (Bs g0 bs lam p : ℝ) (hBs : 0 < Bs) (hg0 : 0 < g0) (hbs : 0 < bs) (hlam : 0 < lam)
    (hp : 0 < p) :
    lam * Bs * (lam * bs) * p / (lam * g0 * (lam * g0 + lam * bs * p)) = Bs * bs * p / (g0 * (g0 + bs * p)) := by
  field_simp

/-- At solvent fraction p, the exponent Bq/g0 − Bq/(g0 + bs·p) of the second species equals Bq/Bs times the Fujita exponent of the solvent. -/
theorem second_species_exponent_proportional_to_solvent_exponent (Bs g0 bs Bq p : ℝ) (hBs : 0 < Bs) (hg0 : 0 < g0) (hbs : 0 < bs) (hBq : 0 < Bq)
    (hp : 0 < p) :
    Bq / g0 - Bq / (g0 + bs * p) = Bq / Bs * Bs * bs * p / (g0 * (g0 + bs * p)) := by
  field_simp
  ring

/-- The solvent fraction p times the derivative with respect to p of the reduced chemical potential (μ − μ°)/(k_BT) = ln p + 1 − p equals 1 − p. -/
theorem fraction_times_chemical_potential_slope (p : ℝ) (hp : 0 < p) :
    p * deriv (fun p ↦ log p + 1 - p) p = 1 - p := by
  have hder : HasDerivAt (fun p ↦ log p + 1 - p) _ p :=
    (((hasDerivAt_id' _).log (by positivity)).add_const 1).fun_sub (hasDerivAt_id' _)
  rw [hder.deriv]
  field_simp

/-- With x the solvent volume per polymer volume and φ = x/(1 + x), the product (1 − φ)²·dφ/dx equals (1 − φ)⁴, the factor that multiplies D in K. -/
theorem change_to_solvent_content_gives_fourth_power (x : ℝ) (hx : 0 < x) :
    (1 - x / (1 + x)) ^ 2 * deriv (fun x ↦ x / (1 + x)) x = (1 - x / (1 + x)) ^ 4 := by
  have hder : HasDerivAt (fun x ↦ x / (1 + x)) _ x :=
    (hasDerivAt_id' _).fun_div ((hasDerivAt_id' _).const_add 1) (by positivity)
  rw [hder.deriv]
  field_simp
  ring

/-- With u = p/(1 − p) at solvent fraction p, the factor (1 − p)⁴ in K times du/dp equals (1 − p)². -/
theorem change_to_solvent_fraction_gives_square (p : ℝ) (hp : 0 < p) (hne : 1 - p ≠ 0) :
    (1 - p) ^ 4 * deriv (fun p ↦ p / (1 - p)) p = (1 - p) ^ 2 := by
  have hder : HasDerivAt (fun p ↦ p / (1 - p)) _ p :=
    (hasDerivAt_id' _).fun_div ((hasDerivAt_id' _).const_sub 1) hne
  rw [hder.deriv]
  field_simp
  ring

/-- The derivative of ln(K/A) = ln[(1 − p)⁴·exp(−Bs/f)] with respect to the solvent fraction p is Bs·bs/f² − 4/(1 − p), with f = g0 + bs·p. -/
theorem log_drying_coefficient_slope (Bs g0 bs p : ℝ) (hBs : 0 < Bs) (hg0 : 0 < g0) (hbs : 0 < bs) (hp : 0 < p)
    (hne : 1 - p ≠ 0) :
    deriv (fun p ↦ log ((1 - p) ^ 4 * exp ((-Bs) / (g0 + bs * p)))) p = Bs * bs / (g0 + bs * p) ^ 2 - 4 / (1 - p) := by
  have hder : HasDerivAt (fun p ↦ log ((1 - p) ^ 4 * exp ((-Bs) / (g0 + bs * p)))) _ p :=
    ((((hasDerivAt_id' _).const_sub 1).fun_pow 4).fun_mul ((hasDerivAt_const _ (-Bs)).fun_div (((hasDerivAt_id' _).const_mul bs).const_add g0) (by positivity)).exp).log (by positivity)
  rw [hder.deriv]
  field_simp
  ring

end TheFujitaFreeVolumeLawFor
